import Mathlib

/-!
# First-order threshold shift of a transistor with two patches of different oxide thickness

A planar transistor has a gate oxide of uneven thickness. Electrostatics is one-dimensional at each point, and threshold is the gate voltage at which the channel conductance, at vanishing drain voltage, reaches a fixed value. Extra thickness raises the local threshold by k = |Q_d|/ε per unit thickness, where Q_d is the depletion charge per area and ε the oxide permittivity.

Consider two equal patches with extra thicknesses p·z and r·z, where z scales the perturbation. Take the local conductance to be proportional to exp(a·(gate voltage − local threshold)), with a an inverse voltage. Patches side by side average their conductances; patches in series average their resistances. The function of z in each theorem is the resulting shift of the device threshold, and its derivative with respect to z is taken at z = 0. The numbers p, r, k and a are positive.
-/

open Real

namespace FirstOrderThresholdShiftOfA

/-- For two patches in parallel, the threshold shift −ln[(exp(−akpz) + exp(−akrz))/2]/a has slope k(p + r)/2 at z = 0. To first order it is k times the mean extra thickness, independent of a. -/
theorem parallel_patches_first_order_threshold_shift_is_mean (p r k a : ℝ) (hp : 0 < p) (hr : 0 < r) (hk : 0 < k) (ha : 0 < a) :
    deriv (fun z ↦ (-log ((exp ((-a) * k * p * z) + exp ((-a) * k * r * z)) / 2)) / a) 0 = k * (p + r) / 2 := by
  have hder : HasDerivAt (fun z ↦ (-log ((exp ((-a) * k * p * z) + exp ((-a) * k * r * z)) / 2)) / a) _ 0 :=
    (((((hasDerivAt_id' _).const_mul ((-a) * k * p)).exp.fun_add ((hasDerivAt_id' _).const_mul ((-a) * k * r)).exp).div_const 2).log (by positivity)).fun_neg.div_const a
  rw [hder.deriv]
  field_simp
  ring

/-- For two patches in series, the threshold shift ln[(exp(akpz) + exp(akrz))/2]/a has slope k(p + r)/2 at z = 0. To first order it is again k times the mean extra thickness, independent of a. -/
theorem series_patches_first_order_threshold_shift_is_mean (p r k a : ℝ) (hp : 0 < p) (hr : 0 < r) (hk : 0 < k) (ha : 0 < a) :
    deriv (fun z ↦ log ((exp (a * k * p * z) + exp (a * k * r * z)) / 2) / a) 0 = k * (p + r) / 2 := by
  have hder : HasDerivAt (fun z ↦ log ((exp (a * k * p * z) + exp (a * k * r * z)) / 2) / a) _ 0 :=
    (((((hasDerivAt_id' _).const_mul (a * k * p)).exp.fun_add ((hasDerivAt_id' _).const_mul (a * k * r)).exp).div_const 2).log (by positivity)).div_const a
  rw [hder.deriv]
  field_simp
  ring

end FirstOrderThresholdShiftOfA
